import Mathlib

/-!
# Efficiency of photon conversion between two cavities through a shared mechanical mode

Two cavities, each pumped on its red sideband, convert photons through a shared mechanical mode. The premises are linearized coupling, the rotating-wave approximation and independent Markovian baths. Cavity i has pump-enhanced coupling rate Gᵢ and total energy loss rate κᵢ, of which the fraction ηᵢ goes into its port.

In the theorems, gm is the mechanical energy loss rate Γ, w is the signal's angular frequency offset ω from cavity resonance, and ca and cb are the cooperativities C₁ and C₂, where Cᵢ = 4Gᵢ²/(κᵢΓ).

The efficiency, converted over incident photon flux, is η(0) = η₁η₂·4C₁C₂/(1+C₁+C₂)² on resonance. For weak coupling, Γ_tot = Γ(1+C₁+C₂) ≪ κ₁, κ₂, it is η(ω) = η₁η₂C₁C₂Γ²/(Γ_tot²/4+ω²) at offsets of order Γ_tot. These expressions follow from the quantum Langevin equations and are taken as given; the theorems rearrange them algebraically.
-/

open Real

namespace EfficiencyOfPhotonConversionBetweenTwo

/-- The cooperativities satisfy (1 + C₁ + C₂)² − (1 + C₁ − C₂)² = 4C₂(1 + C₁). -/
theorem cooperativity_difference_of_squares (ca cb : ℝ) (hca : 0 < ca) (hcb : 0 < cb) :
    (1 + ca + cb) ^ 2 - (1 + ca - cb) ^ 2 = 4 * cb * (1 + ca) := by
  ring

/-- The efficiency on resonance divided by η₁η₂, namely 4C₁C₂/(1 + C₁ + C₂)², equals C₁/(1 + C₁) times the factor 1 − (1 + C₁ − C₂)²/(1 + C₁ + C₂)². -/
theorem resonant_efficiency_in_terms_of_cooperativity_mismatch (ca cb : ℝ) (hca : 0 < ca) (hcb : 0 < cb) :
    4 * ca * cb / (1 + ca + cb) ^ 2 = ca / (1 + ca) * (1 - (1 + ca - cb) ^ 2 / (1 + ca + cb) ^ 2) := by
  field_simp
  ring

/-- The weak-coupling efficiency divided by η₁η₂, namely C₁C₂Γ²/(Γ_tot²/4 + ω²), equals its value on resonance, 4C₁C₂/(1 + C₁ + C₂)², times the Lorentzian 1/(1 + 4ω²/Γ_tot²), where Γ_tot = Γ(1 + C₁ + C₂). -/
theorem weak_coupling_efficiency_eq_resonant_value_times_lorentzian (gm ca cb w : ℝ) (hgm : 0 < gm) (hca : 0 < ca) (hcb : 0 < cb)
    (hne : (gm * (1 + ca + cb)) ^ 2 / 4 + w ^ 2 ≠ 0)
    (hne1 : 1 + 4 * w ^ 2 / (gm * (1 + ca + cb)) ^ 2 ≠ 0) :
    ca * cb * gm ^ 2 / ((gm * (1 + ca + cb)) ^ 2 / 4 + w ^ 2) = 4 * ca * cb / (1 + ca + cb) ^ 2 / (1 + 4 * w ^ 2 / (gm * (1 + ca + cb)) ^ 2) := by
  field_simp

end EfficiencyOfPhotonConversionBetweenTwo
